import Mathlib

/-!
# Josephson junction circuit: Lagrangian, Hamiltonian and zero-point variances

A Josephson junction with Josephson energy Ej connects a node to ground, with total capacitance Cs and no dissipation. Here hb is ħ, q is the elementary charge, x is the phase difference, and v = dx/dt. The node flux is hb·x/(2q), the node charge is Q = Cs·hb·v/(2q), and ns = Q/(2q) is the charge in pairs. The Lagrangian is taken to be capacitor energy minus junction potential energy: L = (Cs/2)·(hb·v/(2q))² + Ej·cos x.

In the harmonic limit the junction is an inductor L_J = hb²/(4q²·Ej). Zs = √(L_J/Cs) is the characteristic impedance, and Rq = 2π·hb/(4q²) is the resistance quantum for pairs. The fluctuation–dissipation theorem at zero temperature then gives the flux variance hb·Zs/2 and the charge variance hb/(2Zs), both taken as given here. All variables, including x, v and ns, are assumed positive.
-/

open Real

namespace JosephsonJunctionCircuitLagrangianHamiltonianAnd

/-- The derivative of the Lagrangian with respect to the phase x, at fixed v, is −Ej·sin x. -/
theorem lagrangian_phase_derivative_eq_neg_ej_sin (hb q Cs Ej x v : ℝ) (hhb : 0 < hb) (hq : 0 < q) (hCs : 0 < Cs) (hEj : 0 < Ej)
    (hx : 0 < x) (hv : 0 < v) :
    deriv (fun x ↦ Cs / 2 * (hb * v / (2 * q)) ^ 2 + Ej * cos x) x = (-Ej) * sin x := by
  have hder : HasDerivAt (fun x ↦ Cs / 2 * (hb * v / (2 * q)) ^ 2 + Ej * cos x) _ x :=
    ((hasDerivAt_id' _).cos.const_mul Ej).const_add (Cs / 2 * (hb * v / (2 * q)) ^ 2)
  rw [hder.deriv]
  ring

/-- The momentum conjugate to the phase, ∂L/∂v, is hb times the node charge Cs·hb·v/(2q) divided by the pair charge 2q. -/
theorem conjugate_momentum_eq_hbar_times_pair_number (hb q Cs Ej x v : ℝ) (hhb : 0 < hb) (hq : 0 < q) (hCs : 0 < Cs) (hEj : 0 < Ej)
    (hx : 0 < x) (hv : 0 < v) :
    deriv (fun v ↦ Cs / 2 * (hb * v / (2 * q)) ^ 2 + Ej * cos x) v = hb * (Cs * hb * v / (2 * q)) / (2 * q) := by
  have hder : HasDerivAt (fun v ↦ Cs / 2 * (hb * v / (2 * q)) ^ 2 + Ej * cos x) _ v :=
    (((((hasDerivAt_id' _).const_mul hb).div_const (2 * q)).fun_pow 2).const_mul (Cs / 2)).add_const (Ej * cos x)
  rw [hder.deriv]
  ring

/-- At the phase velocity v = 4q²·ns/(hb·Cs), the Legendre transform v·∂L/∂v − L equals 4E_C·ns² − Ej·cos x, where E_C = q²/(2Cs) is the charging energy. -/
theorem legendre_transform_eq_charging_plus_josephson_term (hb q Cs Ej x ns : ℝ) (hhb : 0 < hb) (hq : 0 < q) (hCs : 0 < Cs) (hEj : 0 < Ej)
    (hx : 0 < x) (hns : 0 < ns) :
    4 * q ^ 2 * ns / (hb * Cs) * deriv (fun v ↦ Cs / 2 * (hb * v / (2 * q)) ^ 2 + Ej * cos x) (4 * q ^ 2 * ns / (hb * Cs)) - (Cs / 2 * (hb * (4 * q ^ 2 * ns / (hb * Cs)) / (2 * q)) ^ 2 + Ej * cos x) = 4 * (q ^ 2 / (2 * Cs)) * ns ^ 2 - Ej * cos x := by
  have hder : HasDerivAt (fun v ↦ Cs / 2 * (hb * v / (2 * q)) ^ 2 + Ej * cos x) _ (4 * q ^ 2 * ns / (hb * Cs)) :=
    (((((hasDerivAt_id' _).const_mul hb).div_const (2 * q)).fun_pow 2).const_mul (Cs / 2)).add_const (Ej * cos x)
  rw [hder.deriv]
  grind

/-- The zero-point flux variance hb·Zs/2, converted to a phase variance by the factor (2q/hb)², equals π·Zs/Rq. -/
theorem zero_point_phase_variance_eq_pi_impedance_over_resistance_quantum (hb q Zs Rq : ℝ) (hhb : 0 < hb) (hq : 0 < q) (hZs : 0 < Zs)
    (eRq : Rq = 2 * π * hb / (4 * q ^ 2)) :
    (2 * q / hb) ^ 2 * hb * Zs / 2 = π * Zs / Rq := by
  subst eRq
  field_simp
  ring

end JosephsonJunctionCircuitLagrangianHamiltonianAnd
